import Mathlib

/-!
# Dimer and tetramer pressures in phosphorus vapour at fixed supply

Phosphorus vapour contains the molecules P₂ and P₄, with partial pressures p₂ and p₄. The gases are ideal, the reaction P₄ ⇌ 2 P₂ is in equilibrium with constant K = p₂²/p₄, and all phosphorus in the supply is held in these two molecules. The supply P = 2p₂ + 4p₄ is the pressure the phosphorus atoms would exert if each were a free gas particle at the same temperature and volume.

In the theorems, x is the supply ratio P/K, sx is the root √(1 + 4x), yx = (sx − 1)/4 is the dimer pressure divided by K, p₂/K, and fx = 2/(1 + sx) is the share of phosphorus atoms held in dimers. The tetramer pressure divided by K, p₄/K, is yx².
-/

open Real

namespace DimerAndTetramerPressuresInPhosphorus

/-- For any positive supply ratio x, the scaled dimer pressure yx = (sx − 1)/4 satisfies the atom balance 2yx + 4yx² = x. -/
theorem dimer_pressure_satisfies_atom_balance (x sx yx : ℝ) (hx : 0 < x) (esx : sx = √(1 + 4 * x)) (eyx : yx = (sx - 1) / 4) :
    2 * yx + 4 * yx ^ 2 = x := by
  subst eyx esx
  grind

/-- The phosphorus atoms in dimers divided by all phosphorus atoms in the supply, 2yx/x, equals 2/(1 + sx). -/
theorem dimer_share_from_dimer_pressure (x sx fx yx : ℝ) (hx : 0 < x) (esx : sx = √(1 + 4 * x)) (efx : fx = 2 / (1 + sx))
    (eyx : yx = (sx - 1) / 4) :
    2 * yx / x = fx := by
  subst eyx efx esx
  grind

/-- The supply ratio x = P/K is recovered from the dimer share fx as (1 − fx)/fx². -/
theorem supply_ratio_from_dimer_share (x sx fx : ℝ) (hx : 0 < x) (esx : sx = √(1 + 4 * x)) (efx : fx = 2 / (1 + sx)) :
    (1 - fx) / fx ^ 2 = x := by
  subst efx esx
  grind

end DimerAndTetramerPressuresInPhosphorus
